import Mathlib

/-!
# Resistance crossover between a barrier-lined metal and a barrierless metal

Two metals fill tall rectangular trenches of equal width and height. Metal 1 has a currentless barrier and liner, of thickness s for both sidewalls together; metal 2 touches the walls. The floor barrier is neglected and the current density in each metal is uniform. Metal 1 has width s·y, metal 2 the full trench width s·y + s. Their resistivities are p1 + q1/(width of metal 1) and p2 + q2/(width of metal 2), with constant p1, q1, p2, q2. Scaled resistance means resistance per unit length times trench height.

The coefficients are cA = p2/p1 − 1, cB = p2/p1 − 2 + (q2 − q1)/(p1·s), cC = 1 + 2·q1/(p1·s) and cD = q1/(p1·s). M is the larger of |cB| and cC. In the derivative of the scaled resistance alone, y is the width of metal 1 itself.
-/

open Real

namespace ResistanceCrossoverBetweenABarrierLined

/-- With the denominators cleared, the difference between the two sides of the equal-resistance condition is p1·s³ times the cubic cA·y³ + cB·y² − cC·y − cD. -/
theorem equal_resistance_condition_as_cubic (p1 q1 p2 q2 s y : ℝ) (hp1 : 0 < p1) (hq1 : 0 < q1) (hp2 : 0 < p2) (hq2 : 0 < q2)
    (hs : 0 < s) (hy : 0 < y) :
    (s * y) ^ 2 * (p2 * (s * y + s) + q2) - (s * y + s) ^ 2 * (p1 * s * y + q1) = p1 * s ^ 3 * ((p2 / p1 - 1) * y ^ 3 + (p2 / p1 - 2 + (q2 - q1) / (p1 * s)) * y ^ 2 - (1 + 2 * q1 / (p1 * s)) * y - q1 / (p1 * s)) := by
  field_simp
  ring

/-- The scaled resistance of metal 2 minus that of metal 1 equals p1/(s·(1 + y)²) times the function cA·y + cB − cC/y − cD/y². -/
theorem scaled_resistance_difference_factored (p1 q1 p2 q2 s y : ℝ) (hp1 : 0 < p1) (hq1 : 0 < q1) (hp2 : 0 < p2) (hq2 : 0 < q2)
    (hs : 0 < s) (hy : 0 < y) :
    (p2 * (s * y + s) + q2) / (s * y + s) ^ 2 - (p1 * s * y + q1) / (s * y) ^ 2 = p1 / (s * (1 + y) ^ 2) * ((p2 / p1 - 1) * y + (p2 / p1 - 2 + (q2 - q1) / (p1 * s)) - (1 + 2 * q1 / (p1 * s)) / y - q1 / (p1 * s * y ^ 2)) := by
  field_simp
  ring

/-- For positive coefficients, the derivative of cA·y + cB − cC/y − cD/y² with respect to y is cA + cC/y² + 2·cD/y³. -/
theorem deriv_of_resistance_difference_factor (y cA cB cC cD : ℝ) (hy : 0 < y) (hcA : 0 < cA) (hcB : 0 < cB) (hcC : 0 < cC)
    (hcD : 0 < cD) :
    deriv (fun y ↦ cA * y + cB - cC / y - cD / y ^ 2) y = cA + cC / y ^ 2 + 2 * cD / y ^ 3 := by
  have hder : HasDerivAt (fun y ↦ cA * y + cB - cC / y - cD / y ^ 2) _ y :=
    ((((hasDerivAt_id' _).const_mul cA).add_const cB).fun_sub ((hasDerivAt_const _ cC).fun_div (hasDerivAt_id' _) (by positivity))).fun_sub ((hasDerivAt_const _ cD).fun_div ((hasDerivAt_id' _).fun_pow 2) (by positivity))
  rw [hder.deriv]
  field_simp
  ring

/-- The cubic cA·y³ − M·(y² + y + 1) takes the value cA at y = 1 + M/cA. -/
theorem bounding_cubic_at_upper_bracket_end (M cA : ℝ) (hM : 0 < M) (hcA : 0 < cA) :
    cA * (1 + M / cA) ^ 3 - M * ((1 + M / cA) ^ 2 + (1 + M / cA) + 1) = cA := by
  field_simp
  ring

/-- The derivative of the scaled resistance p1/y + q1/y² of metal 1 with respect to its own width y is −(p1/y² + 2·q1/y³). -/
theorem deriv_scaled_resistance_wrt_metal_width (p1 q1 y : ℝ) (hp1 : 0 < p1) (hq1 : 0 < q1) (hy : 0 < y) :
    deriv (fun y ↦ p1 / y + q1 / y ^ 2) y = -(p1 / y ^ 2 + 2 * q1 / y ^ 3) := by
  have hder : HasDerivAt (fun y ↦ p1 / y + q1 / y ^ 2) _ y :=
    ((hasDerivAt_const _ p1).fun_div (hasDerivAt_id' _) (by positivity)).fun_add ((hasDerivAt_const _ q1).fun_div ((hasDerivAt_id' _).fun_pow 2) (by positivity))
  rw [hder.deriv]
  field_simp
  ring

end ResistanceCrossoverBetweenABarrierLined
